import Mathlib

/-!
# Kelvin relations for thermoelectric transport

A conductor at temperature Tt carries current density jj along a temperature gradient gT. The driving field Ef is minus the gradient of electrochemical potential per carrier charge. Linear response, with Onsager symmetry assumed, gives jj = L11·Ef/Tt + L12·∇(1/Tt) and heat flux Jq = L12·Ef/Tt + L22·∇(1/Tt). In transport coefficients, Ef = rr·jj+Ss·gT and Jq = Pp·jj−kk·gT, with resistivity rr, Seebeck coefficient Ss, Peltier coefficient Pp and thermal conductivity kk.

For a nondegenerate electron gas of fixed density, rr instead denotes the relaxation time's energy exponent, and Tt^(3/2)/nn is the effective density of states divided by the electron density.

A bar of length ll, with constant rr, kk and Thomson coefficient tt, and end temperatures Ta and Ta+dd, has the steady profile T(x) = Ta + rr·jj·x/tt + (dd−rr·jj·ll/tt)·(exp(tt·jj·x/kk)−1)/(exp(tt·jj·ll/kk)−1).

All variables are taken positive.
-/

open Real

namespace KelvinRelationsForThermoelectricTransport

/-- The field Ef = (Tt/L11)·jj + L12/(Tt·L11)·gT, inserted into the linear law for the current density, returns jj. -/
theorem driving_field_solves_linear_current_law (Tt L11 L12 jj gT Ef : ℝ) (hTt : 0 < Tt) (hL11 : 0 < L11) (hL12 : 0 < L12) (hjj : 0 < jj)
    (hgT : 0 < gT) (eEf : Ef = Tt / L11 * jj + L12 / (Tt * L11) * gT) :
    L11 * Ef / Tt + L12 * deriv (fun Tt ↦ 1 / Tt) Tt * gT = jj := by
  subst eEf
  have hder : HasDerivAt (fun Tt ↦ 1 / Tt) _ Tt :=
    (hasDerivAt_const _ 1).fun_div (hasDerivAt_id' _) (by positivity)
  rw [hder.deriv]
  field_simp
  ring

/-- With the same cross coefficient L12 in both linear laws, the derivative of the heat flux with respect to the current density (the Peltier coefficient) equals Tt times the derivative of the field with respect to the temperature gradient (the Seebeck coefficient). -/
theorem peltier_eq_temperature_mul_seebeck (Tt L11 L12 L22 jj gT : ℝ) (hTt : 0 < Tt) (hL11 : 0 < L11) (hL12 : 0 < L12)
    (hL22 : 0 < L22) (hjj : 0 < jj) (hgT : 0 < gT) :
    deriv (fun jj ↦ L12 * (Tt / L11 * jj + L12 / (Tt * L11) * gT) / Tt - L22 * gT / Tt ^ 2) jj = Tt * deriv (fun gT ↦ Tt / L11 * jj + L12 / (Tt * L11) * gT) gT := by
  have hder1 : HasDerivAt (fun jj ↦ L12 * (Tt / L11 * jj + L12 / (Tt * L11) * gT) / Tt - L22 * gT / Tt ^ 2) _ jj :=
    (((((hasDerivAt_id' _).const_mul (Tt / L11)).add_const (L12 / (Tt * L11) * gT)).const_mul L12).div_const Tt).sub_const (L22 * gT / Tt ^ 2)
  have hder2 : HasDerivAt (fun gT ↦ Tt / L11 * jj + L12 / (Tt * L11) * gT) _ gT :=
    ((hasDerivAt_id' _).const_mul (L12 / (Tt * L11))).const_add (Tt / L11 * jj)
  rw [hder1.deriv, hder2.deriv]
  ring

/-- Written in transport coefficients, the entropy production jj·Ef/Tt + Jq·∇(1/Tt) is the sum of a Joule term rr·jj²/Tt, a conduction term kk·gT²/Tt² and a cross term (Ss − Pp/Tt)·jj·gT/Tt. -/
theorem entropy_production_eq_joule_add_conduction_add_cross_term (Tt jj gT rr kk Ss Pp : ℝ) (hTt : 0 < Tt) (hjj : 0 < jj) (hgT : 0 < gT) (hrr : 0 < rr)
    (hkk : 0 < kk) (hSs : 0 < Ss) (hPp : 0 < Pp) :
    jj * (rr * jj + Ss * gT) / Tt + (Pp * jj - kk * gT) * deriv (fun Tt ↦ 1 / Tt) Tt * gT = rr * jj ^ 2 / Tt + kk * gT ^ 2 / Tt ^ 2 + (Ss - Pp / Tt) * jj * gT / Tt := by
  have hder : HasDerivAt (fun Tt ↦ 1 / Tt) _ Tt :=
    (hasDerivAt_const _ 1).fun_div (hasDerivAt_id' _) (by positivity)
  rw [hder.deriv]
  ring

/-- For the electron gas's Seebeck coefficient S = −[rr + 5/2 + ln(Tt^(3/2)/nn)], in units of Boltzmann's constant over the elementary charge, the Thomson coefficient Tt·dS/dTt equals −3/2 in the same units. -/
theorem electron_gas_thomson_coefficient_eq_neg_three_halves (Tt rr nn : ℝ) (hTt : 0 < Tt) (hrr : 0 < rr) (hnn : 0 < nn) :
    Tt * deriv (fun Tt ↦ -(rr + 5 / 2 + log ((√Tt) ^ 3 / nn))) Tt = (-3) / 2 := by
  have hder : HasDerivAt (fun Tt ↦ -(rr + 5 / 2 + log ((√Tt) ^ 3 / nn))) _ Tt :=
    ((((((hasDerivAt_id' _).sqrt (by positivity)).fun_pow 3).div_const nn).log (by positivity)).const_add (rr + 5 / 2)).fun_neg
  rw [hder.deriv]
  grind

/-- At x = 0 the bar's temperature profile takes the value Ta. -/
theorem bar_temperature_profile_at_cold_end (jj rr kk tt ll dd Ta : ℝ) (hjj : 0 < jj) (hrr : 0 < rr) (hkk : 0 < kk) (htt : 0 < tt)
    (hll : 0 < ll) (hdd : 0 < dd) (hTa : 0 < Ta) (hne : exp (tt * jj * ll / kk) - 1 ≠ 0) :
    Ta + rr * jj * 0 / tt + (dd - rr * jj * ll / tt) * (exp (tt * jj * 0 / kk) - 1) / (exp (tt * jj * ll / kk) - 1) = Ta := by
  norm_num

/-- At x = ll the bar's temperature profile takes the value Ta + dd. -/
theorem bar_temperature_profile_at_hot_end (jj rr kk tt ll dd Ta : ℝ) (hjj : 0 < jj) (hrr : 0 < rr) (hkk : 0 < kk) (htt : 0 < tt)
    (hll : 0 < ll) (hdd : 0 < dd) (hTa : 0 < Ta) (hne : exp (tt * jj * ll / kk) - 1 ≠ 0) :
    Ta + rr * jj * ll / tt + (dd - rr * jj * ll / tt) * (exp (tt * jj * ll / kk) - 1) / (exp (tt * jj * ll / kk) - 1) = Ta + dd := by
  grind

end KelvinRelationsForThermoelectricTransport
